import Mathlib

/-!
# Conversion and Rate in an Autocatalytic Resin Cure

A resin cures isothermally, and its conversion is the fraction of reactive groups consumed. The conversion starts at zero and is assumed to follow the rate law da/dt = (k1 + k2·a)·(1 − a). Here a is the conversion, t is the time since the start of the cure, k1 is the rate constant of the path that is open at zero conversion, and k2 is the rate constant of the path promoted by the reaction product. Both constants are positive and do not change during the cure. A is the conversion at time t as given by the closed formula (1 − e^(−(k1 + k2)·t)) / (1 + (k2/k1)·e^(−(k1 + k2)·t)).
-/

open Real

namespace ConversionAndRateInAnAutocatalytic

/-- The reciprocal of the cure rate, as a function of conversion, splits into partial fractions with the denominators k1 + k2·a and 1 − a. -/
theorem reciprocal_rate_partial_fractions (k1 k2 a : ℝ) (hk1 : 0 < k1) (hk2 : 0 < k2) (ha : 0 < a)
    (hne : (k1 + k2 * a) * (1 - a) ≠ 0) (hne1 : 1 - a ≠ 0) :
    1 / ((k1 + k2 * a) * (1 - a)) = (k2 / (k1 + k2 * a) + 1 / (1 - a)) / (k1 + k2) := by
  field_simp
  ring

/-- At every time t > 0, the time derivative of the closed formula for the conversion equals the rate that the autocatalytic rate law assigns to that conversion. -/
theorem conversion_formula_satisfies_rate_law (k1 k2 t A : ℝ) (hk1 : 0 < k1) (hk2 : 0 < k2) (ht : 0 < t)
    (eA : A = (1 - exp ((-(k1 + k2)) * t)) / (1 + k2 / k1 * exp ((-(k1 + k2)) * t))) :
    deriv (fun t ↦ (1 - exp ((-(k1 + k2)) * t)) / (1 + k2 / k1 * exp ((-(k1 + k2)) * t))) t = (k1 + k2 * A) * (1 - A) := by
  subst eA
  have hder : HasDerivAt (fun t ↦ (1 - exp ((-(k1 + k2)) * t)) / (1 + k2 / k1 * exp ((-(k1 + k2)) * t))) _ t :=
    (((hasDerivAt_id' _).const_mul (-(k1 + k2))).exp.const_sub 1).fun_div ((((hasDerivAt_id' _).const_mul (-(k1 + k2))).exp.const_mul (k2 / k1)).const_add 1) (by positivity)
  rw [hder.deriv]
  field_simp
  ring

/-- The closed formula for the conversion gives zero at t = 0. -/
theorem conversion_formula_zero_at_start (k1 k2 : ℝ) (hk1 : 0 < k1) (hk2 : 0 < k2) :
    (1 - exp ((-(k1 + k2)) * 0)) / (1 + k2 / k1 * exp ((-(k1 + k2)) * 0)) = 0 := by
  norm_num

/-- The derivative of the cure rate with respect to conversion is k2 − k1 − 2·k2·a at every a > 0. -/
theorem deriv_rate_with_respect_to_conversion (k1 k2 a : ℝ) (hk1 : 0 < k1) (hk2 : 0 < k2) (ha : 0 < a) :
    deriv (fun a ↦ (k1 + k2 * a) * (1 - a)) a = k2 - k1 - 2 * k2 * a := by
  have hder : HasDerivAt (fun a ↦ (k1 + k2 * a) * (1 - a)) _ a :=
    (((hasDerivAt_id' _).const_mul k2).const_add k1).fun_mul ((hasDerivAt_id' _).const_sub 1)
  rw [hder.deriv]
  ring

end ConversionAndRateInAnAutocatalytic
